import Mathlib

/-!
# Mean P₂O₅ mole fraction of a phosphosilicate glass growing on silicon

A glass of P₂O₅ and SiO₂ grows on an initially bare silicon wafer. P₂O₅ enters at the constant net flux f. Silicon reduces a constant fraction a of it by 2 P₂O₅ + 5 Si → 4 P + 5 SiO₂, and the phosphorus enters the wafer. Separately, O₂ oxidises silicon, forming SiO₂ at the constant flux g·f; g is called the supply ratio. The glass has no other gains or losses. Per unit area and time it therefore gains (1 − a)f units of P₂O₅ and (1 + 3a/2)f + gf formula units in total. These balances are taken as given.

The symbol xg is the mean mole fraction of P₂O₅ in the glass, entering as the hypothesis xg = (1 − a)/(1 + 3a/2 + g). The symbol x is that mole fraction treated as an independent variable.
-/

open Real

namespace MeanPOMoleFractionOf

/-- For positive a, f and g, the flux f cancels from the ratio of the P₂O₅ gain to the total gain of formula units, leaving xg = (1 − a)/(1 + 3a/2 + g). -/
theorem mole_fraction_in_terms_of_supply_ratio (a f g xg : ℝ) (ha : 0 < a) (hf : 0 < f) (hg : 0 < g)
    (exg : xg = (1 - a) / (1 + 3 * a / 2 + g)) :
    (1 - a) * f / ((1 + 3 * a / 2) * f + g * f) = xg := by
  subst exg
  field_simp

/-- For positive a and g, the derivative of the mean mole fraction with respect to the supply ratio g, at fixed reduced fraction a, is −(1 − a)/(1 + 3a/2 + g)². -/
theorem deriv_mole_fraction_wrt_supply_ratio (a g : ℝ) (ha : 0 < a) (hg : 0 < g) :
    deriv (fun g ↦ (1 - a) / (1 + 3 * a / 2 + g)) g = (-(1 - a)) / (1 + 3 * a / 2 + g) ^ 2 := by
  have hder : HasDerivAt (fun g ↦ (1 - a) / (1 + 3 * a / 2 + g)) _ g :=
    (hasDerivAt_const _ (1 - a)).fun_div ((hasDerivAt_id' _).const_add (1 + 3 * a / 2)) (by positivity)
  rw [hder.deriv]
  ring

/-- Without reduction (a = 0), the expression for the mean mole fraction becomes 1/(1 + g). -/
theorem mole_fraction_without_reduction (g : ℝ) (hg : 0 < g) (hne : 1 + 3 * 0 / 2 + g ≠ 0) :
    (1 - 0) / (1 + 3 * 0 / 2 + g) = 1 / (1 + g) := by
  ring

/-- For positive a and g and nonzero xg, the approximation (1 − a)/g to the mean mole fraction xg has the relative error (1 + 3a/2)/g. -/
theorem relative_error_of_large_supply_approximation (a g xg : ℝ) (ha : 0 < a) (hg : 0 < g) (hne : xg ≠ 0)
    (exg : xg = (1 - a) / (1 + 3 * a / 2 + g)) :
    ((1 - a) / g - xg) / xg = (1 + 3 * a / 2) / g := by
  subst exg
  grind

/-- For positive a and g, the reduced fraction follows from the mean mole fraction and the supply ratio as a = (1 − (1 + g)·xg)/(1 + 3·xg/2), provided the denominator is nonzero. -/
theorem reduced_fraction_from_mole_fraction (a g xg : ℝ) (ha : 0 < a) (hg : 0 < g) (hne : 1 + 3 * xg / 2 ≠ 0)
    (exg : xg = (1 - a) / (1 + 3 * a / 2 + g)) :
    (1 - (1 + g) * xg) / (1 + 3 * xg / 2) = a := by
  subst exg
  grind

/-- For positive a and g and nonzero xg, the supply ratio follows from the mean mole fraction and the reduced fraction as g = (1 − a)/xg − 1 − 3a/2. -/
theorem supply_ratio_from_mole_fraction (a g xg : ℝ) (ha : 0 < a) (hg : 0 < g) (hne : xg ≠ 0)
    (exg : xg = (1 - a) / (1 + 3 * a / 2 + g)) :
    (1 - a) / xg - 1 - 3 * a / 2 = g := by
  subst exg
  grind

/-- For positive x and g, the reduced fraction inferred from the mean mole fraction x, (1 − (1 + g)x)/(1 + 3x/2), has the derivative −(5/2 + g)/(1 + 3x/2)² with respect to x at fixed g. -/
theorem deriv_inferred_reduced_fraction_wrt_mole_fraction (x g : ℝ) (hx : 0 < x) (hg : 0 < g) :
    deriv (fun x ↦ (1 - (1 + g) * x) / (1 + 3 * x / 2)) x = (-(5 / 2 + g)) / (1 + 3 * x / 2) ^ 2 := by
  have hder : HasDerivAt (fun x ↦ (1 - (1 + g) * x) / (1 + 3 * x / 2)) _ x :=
    (((hasDerivAt_id' _).const_mul (1 + g)).const_sub 1).fun_div ((((hasDerivAt_id' _).const_mul 3).div_const 2).const_add 1) (by positivity)
  rw [hder.deriv]
  ring

/-- For positive a and g and nonzero 1 + xg, the fraction of phosphorus among the P and Si atoms of the glass, 2·xg/(1 + xg), equals 2(1 − a)/(2 + a/2 + g). -/
theorem cation_fraction_from_reduced_fraction_and_supply_ratio (a g xg : ℝ) (ha : 0 < a) (hg : 0 < g) (hne : 1 + xg ≠ 0)
    (exg : xg = (1 - a) / (1 + 3 * a / 2 + g)) :
    2 * xg / (1 + xg) = 2 * (1 - a) / (2 + a / 2 + g) := by
  subst exg
  grind

end MeanPOMoleFractionOf
